import Mathlib

/-!
# Error propagation from escape counts to Arrhenius parameters and the miss bound of temperature-accelerated dynamics

An escape mechanism is a Poisson process with rate k = ν·exp(−E/(k_B·T)), where the prefactor ν and barrier E are constant. It is counted na times in residence time Sa at temperature Ta and, independently, nb times in residence time Sb at temperature Tb. The estimated rates na/Sa and nb/Sb determine ln ν and E/k_B. Errors are propagated to first order, treating each count as a real variable whose variance is estimated by the count itself.

Temperature-accelerated dynamics runs at a high temperature to find the earliest event at a lower one. If ν is the smallest prefactor and τ the time parameter of the stopping rule, the probability of missing that event is at most d = exp(−c), with c = ν·τ. The variable y is ln c, so d = exp(−exp y).
-/

open Real

namespace ErrorPropagationFromEscapeCountsTo

/-- For the estimate ln ν = (Ta·ln(na/Sa) − Tb·ln(nb/Sb))/(Ta − Tb), the first-order variance, the sum over both counts of the squared derivative with respect to the count times that count, equals (Ta²/na + Tb²/nb)/(Ta − Tb)². Counts, residence times and temperatures are positive, and Ta ≠ Tb. -/
theorem propagated_variance_of_log_prefactor (na nb Ta Tb Sa Sb : ℝ) (hna : 0 < na) (hnb : 0 < nb) (hTa : 0 < Ta) (hTb : 0 < Tb)
    (hSa : 0 < Sa) (hSb : 0 < Sb) (hne : Ta - Tb ≠ 0) (hne1 : (Ta - Tb) ^ 2 ≠ 0) :
    (deriv (fun na ↦ (Ta * log (na / Sa) - Tb * log (nb / Sb)) / (Ta - Tb)) na) ^ 2 * na + (deriv (fun nb ↦ (Ta * log (na / Sa) - Tb * log (nb / Sb)) / (Ta - Tb)) nb) ^ 2 * nb = (Ta ^ 2 / na + Tb ^ 2 / nb) / (Ta - Tb) ^ 2 := by
  have hder1 : HasDerivAt (fun na ↦ (Ta * log (na / Sa) - Tb * log (nb / Sb)) / (Ta - Tb)) _ na :=
    (((((hasDerivAt_id' _).div_const Sa).log (by positivity)).const_mul Ta).sub_const (Tb * log (nb / Sb))).div_const (Ta - Tb)
  have hder2 : HasDerivAt (fun nb ↦ (Ta * log (na / Sa) - Tb * log (nb / Sb)) / (Ta - Tb)) _ nb :=
    (((((hasDerivAt_id' _).div_const Sb).log (by positivity)).const_mul Tb).const_sub (Ta * log (na / Sa))).div_const (Ta - Tb)
  rw [hder1.deriv, hder2.deriv]
  field_simp

/-- For the estimate E/k_B = Ta·Tb/(Ta − Tb)·ln(na·Sb/(Sa·nb)), the first-order variance from the two counts equals (Ta·Tb/(Ta − Tb))²·(1/na + 1/nb). Counts, residence times and temperatures are positive, and Ta ≠ Tb. -/
theorem propagated_variance_of_barrier_over_boltzmann_constant (na nb Ta Tb Sa Sb : ℝ) (hna : 0 < na) (hnb : 0 < nb) (hTa : 0 < Ta) (hTb : 0 < Tb)
    (hSa : 0 < Sa) (hSb : 0 < Sb) (hne : Ta - Tb ≠ 0) :
    (deriv (fun na ↦ Ta * Tb / (Ta - Tb) * log (na * Sb / (Sa * nb))) na) ^ 2 * na + (deriv (fun nb ↦ Ta * Tb / (Ta - Tb) * log (na * Sb / (Sa * nb))) nb) ^ 2 * nb = (Ta * Tb / (Ta - Tb)) ^ 2 * (1 / na + 1 / nb) := by
  have hder1 : HasDerivAt (fun na ↦ Ta * Tb / (Ta - Tb) * log (na * Sb / (Sa * nb))) _ na :=
    ((((hasDerivAt_id' _).mul_const Sb).div_const (Sa * nb)).log (by positivity)).const_mul (Ta * Tb / (Ta - Tb))
  have hder2 : HasDerivAt (fun nb ↦ Ta * Tb / (Ta - Tb) * log (na * Sb / (Sa * nb))) _ nb :=
    (((hasDerivAt_const _ (na * Sb)).fun_div ((hasDerivAt_id' _).const_mul Sa) (by positivity)).log (by positivity)).const_mul (Ta * Tb / (Ta - Tb))
  rw [hder1.deriv, hder2.deriv]
  field_simp
  ring

/-- The derivative of the miss bound d = exp(−exp y) with respect to y = ln c, divided by d, equals −exp y, that is, −c. -/
theorem relative_sensitivity_of_miss_bound_to_log_c (y : ℝ) :
    deriv (fun y ↦ exp (-exp y)) y / exp (-exp y) = -exp y := by
  have hder : HasDerivAt (fun y ↦ exp (-exp y)) _ y :=
    (hasDerivAt_id' _).exp.fun_neg.exp
  rw [hder.deriv]
  field_simp

end ErrorPropagationFromEscapeCountsTo
